import Mathlib

/-!
# Filling of electron traps in a p-type silicon wafer, in the dark and under steady light

A p-type silicon wafer holds electron traps that exchange electrons with the conduction band alone. In the dark, at equilibrium, the filled fraction of the traps is 1/(1 + exp w), with w = (E_t − E_F)/(k_B T), trap level E_t, Fermi level E_F, temperature T and a trap degeneracy factor of 1.

Q is the density of traps, nd the density of free electrons in the dark, and x the excess density of free electrons under steady uniform light. The density nn is N_B exp(−(E_c − E_t)/(k_B T)), with conduction band edge E_c and effective density of states N_B. At a total free-electron density n, the density of trapped electrons is taken as Q n/(n + nn).
-/

open Real

namespace FillingOfElectronTrapsInA

/-- The ratio of the empty to the filled fraction of the traps is exp w. The ratio is written as the empty fraction times 1 + exp w, the reciprocal of the filled fraction. -/
theorem empty_to_filled_trap_ratio (w : ℝ) :
    (1 - 1 / (1 + exp w)) * (1 + exp w) = exp w := by
  field_simp
  ring

/-- The density of trapped electrons under light minus that in the dark equals Q · nn · x / ((nd + nn)(nd + nn + x)), for positive densities. -/
theorem trapped_density_added_by_light (x Q nd nn : ℝ) (hx : 0 < x) (hQ : 0 < Q) (hnd : 0 < nd) (hnn : 0 < nn) :
    Q * (nd + x) / (nd + x + nn) - Q * nd / (nd + nn) = Q * nn * x / ((nd + nn) * (nd + nn + x)) := by
  field_simp
  ring

end FillingOfElectronTrapsInA
